import Mathlib

/-!
# Depolarising field and critical thickness of a polarised film between shorted electrodes

An insulating film of thickness ds, uniform normal polarisation Ps and relative background permittivity eb lies between identical shorted electrodes with Thomas–Fermi screening length Ls and relative permittivity ee. Here ls = 2·Ls/ee, e0 is the vacuum permittivity, and s is the distance into an electrode. The displacement Ds = e0·eb·E + Ps, with E the film's field, is continuous at the interfaces. The voltage is E·ds + ls·Ds/e0. Shorting gives E = −k·Ps, with depolarising coefficient k = ls/(e0·(ds + ls·eb)), also written kk. The zero-field free-energy density at polarisation P is −A·P²/2 + B·P⁴/4, with bulk spontaneous polarisation Pz = √(A/B); p = P/Pz and κ = k/A. A wrong treatment freezes the field at −k·Pz, giving p³ − p + κ = 0. The variable y is a field, displacement or polarisation, as each comment specifies.
-/

open Real

namespace DepolarisingFieldAndCriticalThicknessOf

/-- Minus the derivative with respect to s of the screened potential Ds·Ls/(e0·ee)·exp(−s/Ls) is the electrode field Ds/(e0·ee)·exp(−s/Ls). -/
theorem electrode_field_from_screened_potential (s Ls ee e0 Ds : ℝ) (hs : 0 < s) (hLs : 0 < Ls) (hee : 0 < ee) (he0 : 0 < e0)
    (hDs : 0 < Ds) :
    -deriv (fun s ↦ Ds * Ls / (e0 * ee) * exp ((-s) / Ls)) s = Ds / (e0 * ee) * exp ((-s) / Ls) := by
  have hder : HasDerivAt (fun s ↦ Ds * Ls / (e0 * ee) * exp ((-s) / Ls)) _ s :=
    ((hasDerivAt_id' _).fun_neg.div_const Ls).exp.const_mul (Ds * Ls / (e0 * ee))
  rw [hder.deriv]
  field_simp

/-- For a field y in the film, the voltage across the film and both electrodes equals (ls/e0)·(Ps + y/k). -/
theorem voltage_in_terms_of_depolarising_coefficient (e0 eb ds ls Ps y : ℝ) (he0 : 0 < e0) (heb : 0 < eb) (hds : 0 < ds) (hls : 0 < ls)
    (hPs : 0 < Ps) :
    y * ds + ls * (e0 * eb * y + Ps) / e0 = ls / e0 * (Ps + y / (ls / (e0 * (ds + ls * eb)))) := by
  field_simp
  ring

/-- At P = Pz/√3, the equilibrium field −A·P + B·P³ equals −2·A·Pz/(3√3), which is minus the intrinsic coercive field. -/
theorem equation_of_state_gives_minus_coercive_field (A B : ℝ) (hA : 0 < A) (hB : 0 < B) :
    (-A) * (√(A / B) / √3) + B * (√(A / B) / √3) ^ 3 = (-2) * A * √(A / B) / (3 * √3) := by
  grind

/-- At κ = 2/(3√3), the cubic p³ − p + κ of the wrong treatment factorises with a double root at p = 1/√3 and a simple root at p = −2/√3. -/
theorem frozen_field_cubic_factorises_at_threshold (p : ℝ) :
    (p - 1 / √3) ^ 2 * (p + 2 / √3) = p ^ 3 - p + 2 / (3 * √3) := by
  grind

/-- If the field in the film is frozen at −k·Pz while the polarisation is Ps, the voltage between the electrodes is ls·(Ps − Pz)/e0. -/
theorem voltage_with_frozen_field (e0 eb ds ls Ps Pz : ℝ) (he0 : 0 < e0) (heb : 0 < eb) (hds : 0 < ds) (hls : 0 < ls)
    (hPs : 0 < Ps) (hPz : 0 < Pz) :
    (-ls) * Pz / (e0 * (ds + ls * eb)) * ds + ls * (e0 * eb * ((-ls) * Pz / (e0 * (ds + ls * eb))) + Ps) / e0 = ls * (Ps - Pz) / e0 := by
  field_simp
  ring

/-- At fixed Ps, the electrostatic energy per unit area of the background dielectric and the electrodes has zero derivative with respect to the displacement y at the short-circuit value y = Ps·ds/(ds + ls·eb). -/
theorem electrostatic_energy_stationary_at_short_circuit_displacement (e0 eb ds ls Ps : ℝ) (he0 : 0 < e0) (heb : 0 < eb) (hds : 0 < ds) (hls : 0 < ls)
    (hPs : 0 < Ps) :
    deriv (fun y ↦ ds * (y - Ps) ^ 2 / (2 * e0 * eb) + ls * y ^ 2 / (2 * e0)) (Ps * ds / (ds + ls * eb)) = 0 := by
  have hder : HasDerivAt (fun y ↦ ds * (y - Ps) ^ 2 / (2 * e0 * eb) + ls * y ^ 2 / (2 * e0)) _ (Ps * ds / (ds + ls * eb)) :=
    (((((hasDerivAt_id' _).sub_const Ps).fun_pow 2).const_mul ds).div_const (2 * e0 * eb)).fun_add ((((hasDerivAt_id' _).fun_pow 2).const_mul ls).div_const (2 * e0))
  rw [hder.deriv]
  field_simp
  ring

/-- At the short-circuit displacement Ps·ds/(ds + ls·eb), the energies per unit area stored in the background dielectric and the electrodes add up to ds·k·Ps²/2. -/
theorem electrostatic_energy_of_shorted_capacitor (e0 eb ds ls Ps : ℝ) (he0 : 0 < e0) (heb : 0 < eb) (hds : 0 < ds) (hls : 0 < ls)
    (hPs : 0 < Ps) :
    ds * (Ps * ds / (ds + ls * eb) - Ps) ^ 2 / (2 * e0 * eb) + ls * (Ps * ds / (ds + ls * eb)) ^ 2 / (2 * e0) = ds * ls / (e0 * (ds + ls * eb)) * Ps ^ 2 / 2 := by
  field_simp
  ring

/-- The quantity 1 − κ equals (ds − d_c)/(ds + ls·eb), where d_c = ls·(1/(e0·A) − eb) is the expression for the critical thickness. -/
theorem one_sub_kappa_in_terms_of_critical_thickness (e0 eb ds ls A : ℝ) (he0 : 0 < e0) (heb : 0 < eb) (hds : 0 < ds) (hls : 0 < ls)
    (hA : 0 < A) :
    1 - ls / (e0 * A * (ds + ls * eb)) = (ds - ls * (1 / (e0 * A) - eb)) / (ds + ls * eb) := by
  field_simp
  ring

/-- At polarisation y, the self-consistent depolarising energy density kk·y²/2 minus the frozen-field term kk·Pz·y equals kk·(y − Pz)²/2 minus the constant kk·Pz²/2. -/
theorem self_consistent_minus_frozen_field_energy (Pz kk y : ℝ) (hPz : 0 < Pz) (hkk : 0 < kk) :
    kk * y ^ 2 / 2 - kk * Pz * y = kk * (y - Pz) ^ 2 / 2 - kk * Pz ^ 2 / 2 := by
  ring

end DepolarisingFieldAndCriticalThicknessOf
